import Mathlib

/-!
# Electron–phonon scattering between cells: detailed balance and a quadratic H-function

Non-degenerate electrons scatter between Brillouin-zone cells through equilibrium phonons at temperature T. For three cells, u1, u2, u3 are fractional populations, a1, a2, a3 their equilibrium values, and f1, f2, f3 their time derivatives from the Boltzmann equation. The equilibrium fluxes k12, k13, k23 are equal in both directions. Distance from equilibrium is H = ½Σ(ui−ai)²/ai; Dsy sums kij(ui/ai−uj/aj)² over the three pairs.

For phonon energy ε, x = ε/(k_B·T), elo is the lower cell's energy divided by k_B·T, and cc is the coupling factor shared by emission and absorption. The weights w1, w2, w3 measure the cells' numbers of states, in ascending energy. For cells at energies 0, ε, 2ε, z = exp(−x), Zz is the partition sum, q1, q2, q3 are equilibrium populations, and r1, r2, r3 are initial decay rates −d(ln H)/dt with all electrons starting in the respective cell.
-/

open Real

namespace ElectronPhononScatteringBetweenCellsDetailed

/-- For two cells one phonon energy apart, with phonon occupation N = 1/(exp x − 1), the emission rate w1·cc·(N + 1) times the upper cell's Boltzmann weight equals the absorption rate w2·cc·N times the lower cell's Boltzmann weight. -/
theorem emission_and_absorption_fluxes_balance (w1 w2 x elo cc : ℝ) (hw1 : 0 < w1) (hw2 : 0 < w2) (hx : 0 < x) (helo : 0 < elo)
    (hcc : 0 < cc) (hne : exp x - 1 ≠ 0) :
    w1 * cc * (1 / (exp x - 1) + 1) * w2 * exp (-(elo + x)) = w2 * cc * (1 / (exp x - 1)) * w1 * exp (-elo) := by
  simp only [Real.exp_add, Real.exp_sub, Real.exp_neg]
  field_simp
  ring

/-- The rates of change of the three populations sum to zero: what cells 1 and 2 gain together, cell 3 loses. -/
theorem scattering_conserves_electron_number (a1 a2 a3 u1 u2 u3 k12 k13 k23 f1 f2 f3 : ℝ) (ha1 : 0 < a1) (ha2 : 0 < a2) (ha3 : 0 < a3)
    (hu1 : 0 < u1) (hu2 : 0 < u2) (hu3 : 0 < u3) (hk12 : 0 < k12) (hk13 : 0 < k13)
    (hk23 : 0 < k23) (ef1 : f1 = k12 / a2 * u2 + k13 / a3 * u3 - (k12 / a1 + k13 / a1) * u1)
    (ef2 : f2 = k12 / a1 * u1 + k23 / a3 * u3 - (k12 / a2 + k23 / a2) * u2)
    (ef3 : f3 = k13 / a1 * u1 + k23 / a2 * u2 - (k13 / a3 + k23 / a3) * u3) :
    f1 + f2 = -f3 := by
  subst ef3 ef2 ef1
  ring

/-- For three cells in detailed balance, the sum Σ(ui/ai)·fi, which is the expression for dH/dt, equals minus the sum of kij·(ui/ai − uj/aj)² over the three pairs of cells. -/
theorem weighted_population_rates_eq_neg_sum_of_squares (a1 a2 a3 u1 u2 u3 k12 k13 k23 Dsy f1 f2 f3 : ℝ) (ha1 : 0 < a1) (ha2 : 0 < a2)
    (ha3 : 0 < a3) (hu1 : 0 < u1) (hu2 : 0 < u2) (hu3 : 0 < u3) (hk12 : 0 < k12)
    (hk13 : 0 < k13) (hk23 : 0 < k23)
    (eDsy : Dsy = k12 * (u1 / a1 - u2 / a2) ^ 2 + k13 * (u1 / a1 - u3 / a3) ^ 2 + k23 * (u2 / a2 - u3 / a3) ^ 2)
    (ef1 : f1 = k12 / a2 * u2 + k13 / a3 * u3 - (k12 / a1 + k13 / a1) * u1)
    (ef2 : f2 = k12 / a1 * u1 + k23 / a3 * u3 - (k12 / a2 + k23 / a2) * u2)
    (ef3 : f3 = k13 / a1 * u1 + k23 / a2 * u2 - (k13 / a3 + k23 / a3) * u3) :
    u1 / a1 * f1 + u2 / a2 * f2 + u3 / a3 * f3 = -Dsy := by
  subst ef3 ef2 ef1 eDsy
  ring

/-- The combination of decay rates q1(1 − q1)·r1 + q3(1 − q3)·r3 − q2(1 − q2)·r2, multiplied by Zz²/z, equals A·z² + B·z − C, where A = w2·w3·(r3 − r2), B = w1·w3·(r1 + r3) and C = w1·w2·(r2 − r1). -/
theorem decay_rate_combination_eq_quadratic_in_boltzmann_factor (w1 w2 w3 z r1 r2 r3 Zz q1 q2 q3 : ℝ) (hw1 : 0 < w1) (hw2 : 0 < w2) (hw3 : 0 < w3)
    (hz : 0 < z) (hr1 : 0 < r1) (hr2 : 0 < r2) (hr3 : 0 < r3)
    (eZz : Zz = w1 + w2 * z + w3 * z ^ 2) (eq1 : q1 = w1 / Zz) (eq2 : q2 = w2 * z / Zz)
    (eq3 : q3 = w3 * z ^ 2 / Zz) :
    (q1 * (1 - q1) * r1 + q3 * (1 - q3) * r3 - q2 * (1 - q2) * r2) * Zz ^ 2 / z = w2 * w3 * (r3 - r2) * z ^ 2 + w1 * w3 * (r1 + r3) * z - w1 * w2 * (r2 - r1) := by
  subst eq3 eq2 eq1 eZz
  field_simp
  ring

end ElectronPhononScatteringBetweenCellsDetailed
